import Mathlib

/-!
# Wafer height from imprint overlay: error propagation for crest position and amplitude

A template of thickness d conforms fully to a wafer of height w₀ cos[q(x − x₀)], with known wavenumber q and a crest at x₀. Its mid-plane does not stretch, its normals stay straight, normal and of fixed length, and the wafer targets do not move sideways. To first order in the slope, the overlay (printed pattern minus target) is

u = u₀ − B sin[q(x − x₀)] = u₀ + f cos(qx) + g sin(qx),

where u₀ is an alignment offset and B = d q w₀/2 is the overlay amplitude. The coefficients are f = B sin(qx₀) and g = −B cos(qx₀). Thus the height amplitude is w₀ = 2B/(qd), and arctan(−f/g) is the crest phase qx₀ up to a multiple of π. The standard errors of B and d are eA and et; the two errors are independent and are propagated to first order.
-/

open Real

namespace WaferHeightFromImprintOverlayError

/-- For positive f and g, the squares of the partial derivatives of the phase arctan(−f/g) with respect to f and g add up to 1/(f² + g²), the inverse square of the overlay amplitude. -/
theorem crest_phase_squared_partials_sum (f g : ℝ) (hf : 0 < f) (hg : 0 < g) :
    (deriv (fun f ↦ arctan ((-f) / g)) f) ^ 2 + (deriv (fun g ↦ arctan ((-f) / g)) g) ^ 2 = 1 / (f ^ 2 + g ^ 2) := by
  have hder1 : HasDerivAt (fun f ↦ arctan ((-f) / g)) _ f :=
    ((hasDerivAt_id' _).fun_neg.div_const g).arctan
  have hder2 : HasDerivAt (fun g ↦ arctan ((-f) / g)) _ g :=
    ((hasDerivAt_const _ (-f)).fun_div (hasDerivAt_id' _) (by positivity)).arctan
  rw [hder1.deriv, hder2.deriv]
  field_simp
  ring

/-- For the height amplitude w₀ = 2B/(qd), with all quantities positive, the sum of squared first-order error contributions (∂w₀/∂B · eA)² + (∂w₀/∂d · et)² equals w₀² [(eA/B)² + (et/d)²]. -/
theorem height_amplitude_relative_errors_add_in_quadrature (q d B eA et : ℝ) (hq : 0 < q) (hd : 0 < d) (hB : 0 < B) (heA : 0 < eA) (het : 0 < et) :
    (deriv (fun B ↦ 2 * B / (q * d)) B * eA) ^ 2 + (deriv (fun d ↦ 2 * B / (q * d)) d * et) ^ 2 = (2 * B / (q * d)) ^ 2 * ((eA / B) ^ 2 + (et / d) ^ 2) := by
  have hder1 : HasDerivAt (fun B ↦ 2 * B / (q * d)) _ B :=
    ((hasDerivAt_id' _).const_mul 2).div_const (q * d)
  have hder2 : HasDerivAt (fun d ↦ 2 * B / (q * d)) _ d :=
    (hasDerivAt_const _ (2 * B)).fun_div ((hasDerivAt_id' _).const_mul q) (by positivity)
  rw [hder1.deriv, hder2.deriv]
  field_simp
  ring

end WaferHeightFromImprintOverlayError
